import Mathlib

/-!
# Coefficients of the Haldane mapping for the antiferromagnetic Heisenberg chain

For large spin, the antiferromagnetic Heisenberg chain maps onto the O(3) sigma model for the Néel unit vector n, with action (1/2g)∫dx dτ [(∂τn)²/c + c(∂ₓn)²] plus a theta term (ħ = 1, τ imaginary time). Js is the exchange energy J, Ss the spin S and aa the lattice spacing a, all positive. csym is the spin-wave velocity c and gsym the coupling g. The first three theorems take c = 2JSa and g = 2/S as premises.

In the last theorem gg is the coupling g as a positive variable. Lowering the wave-vector cutoff Λ to Λ·exp(−ℓ) gives the one-loop flow dg/dℓ = g²/(2π). For integer spin, a gap Δ = cΛf(g) is assumed, with f dimensionless. Its invariance under this flow requires f′(g)·g²/(2π) = f(g).
-/

open Real

namespace CoefficientsOfTheHaldaneMappingFor

/-- With c = 2JSa and g = 2/S, the sigma-model coefficient 1/(2gc) of (∂τn)² equals 1/(8Ja), the coefficient obtained from the chain by integrating out the uniform spin density. -/
theorem time_derivative_coefficient_matches_chain (Js Ss aa csym gsym : ℝ) (hJs : 0 < Js) (hSs : 0 < Ss) (haa : 0 < aa)
    (ecsym : csym = 2 * Js * Ss * aa) (egsym : gsym = 2 / Ss) :
    1 / (2 * gsym * csym) = 1 / (8 * Js * aa) := by
  subst egsym ecsym
  field_simp
  ring

/-- With c = 2JSa and g = 2/S, the sigma-model coefficient c/(2g) of (∂ₓn)² equals JS²a/2, the coefficient in the exchange energy of the chain. -/
theorem gradient_coefficient_matches_exchange_energy (Js Ss aa csym gsym : ℝ) (hJs : 0 < Js) (hSs : 0 < Ss) (haa : 0 < aa)
    (ecsym : csym = 2 * Js * Ss * aa) (egsym : gsym = 2 / Ss) :
    csym / (2 * gsym) = Js * Ss ^ 2 * aa / 2 := by
  subst egsym ecsym
  field_simp

/-- With c = 2JSa and g = 2/S, one has 4Ja/c = g. The left side is a/(cχ₀), where χ₀ = 1/(4J) is the classical transverse susceptibility per site. -/
theorem coupling_agrees_with_classical_susceptibility (Js Ss aa csym gsym : ℝ) (hJs : 0 < Js) (hSs : 0 < Ss) (haa : 0 < aa)
    (ecsym : csym = 2 * Js * Ss * aa) (egsym : gsym = 2 / Ss) :
    aa * 4 * Js / csym = gsym := by
  subst egsym ecsym
  field_simp
  ring

/-- For g > 0, the function f(g) = exp(−2π/g) satisfies f′(g)·g²/(2π) = f(g), the condition for the gap cΛf(g) to be invariant under the one-loop flow. -/
theorem exponential_solves_one_loop_gap_equation (gg : ℝ) (hgg : 0 < gg) :
    deriv (fun gg ↦ exp ((-2) * π / gg)) gg * gg ^ 2 / (2 * π) = exp ((-2) * π / gg) := by
  have hder : HasDerivAt (fun gg ↦ exp ((-2) * π / gg)) _ gg :=
    ((hasDerivAt_const _ ((-2) * π)).fun_div (hasDerivAt_id' _) (by positivity)).exp
  rw [hder.deriv]
  field_simp
  ring

end CoefficientsOfTheHaldaneMappingFor
